import Mathlib

/-!
# Algebraic steps for the united-atom lower bound on the energy of one electron and two nuclei

One nonrelativistic electron moves in the field of two fixed nuclei, in atomic units. The nuclear charges are za, zb > 0, with sum Z = za + zb, and ra, rb are the electron's distances from them. Without nuclear repulsion the Hamiltonian is H = T − za/ra − zb/rb; the positive real number t stands in for the kinetic energy T. A hydrogen-like Hamiltonian of charge ζ is bounded below by −ζ²/2, so writing H as a weighted mean of two united-atom Hamiltonians of charge Z gives the lower bound −Z²/2. More generally, a fraction lam of the kinetic energy is assigned to the first nucleus and 1 − lam to the second. In the last theorem alone, the second charge is negative, zb is its magnitude, and the total charge is za − zb. The theorems are identities between real numbers.
-/

open Real

namespace AlgebraicStepsForTheUnitedAtom

/-- With the kinetic energy represented by a number t, the mean of the united-atom expressions t − Z/ra and t − Z/rb with weights za/Z and zb/Z equals t − za/ra − zb/rb. -/
theorem hamiltonian_eq_weighted_mean_of_united_atom_terms (za zb ra rb t : ℝ) (hza : 0 < za) (hzb : 0 < zb) (hra : 0 < ra) (hrb : 0 < rb)
    (ht : 0 < t) :
    za / (za + zb) * (t - (za + zb) / ra) + zb / (za + zb) * (t - (za + zb) / rb) = t - za / ra - zb / rb := by
  field_simp
  ring

/-- For lam > 0 and lam ≠ 1, the sum −za²/(2·lam) − zb²/(2(1 − lam)) of the two weighted hydrogen-like energies equals the united-atom energy −Z²/2 minus (za − lam·Z)²/(2·lam·(1 − lam)). -/
theorem shared_kinetic_energy_bound_eq_united_atom_energy_minus_correction (za zb lam : ℝ) (hza : 0 < za) (hzb : 0 < zb) (hlam : 0 < lam) (hne : 2 * (1 - lam) ≠ 0)
    (hne1 : 2 * lam * (1 - lam) ≠ 0) :
    (-za ^ 2) / (2 * lam) - zb ^ 2 / (2 * (1 - lam)) = (-(za + zb) ^ 2) / 2 - (za - lam * (za + zb)) ^ 2 / (2 * lam * (1 - lam)) := by
  grind

/-- For charges za and −zb, the one-centre energy −za²/2 plus zb(2·za − zb)/2 equals the united-atom energy −(za − zb)²/2. -/
theorem one_centre_energy_plus_shift_eq_united_atom_energy_for_opposite_charges (za zb : ℝ) (hza : 0 < za) (hzb : 0 < zb) :
    (-za ^ 2) / 2 + zb * (2 * za - zb) / 2 = (-(za - zb) ^ 2) / 2 := by
  ring

end AlgebraicStepsForTheUnitedAtom
